import Mathlib

/-!
# Flory–Huggins mixing of a partially deprotected copolymer and the error from mismatched reference volumes

A random copolymer of methacrylic acid (A) and tert-butyl methacrylate (E) units mixes with a solvent (S). Flory–Huggins premises apply: additive volumes, random contacts, composition-independent contact parameters, identical chains.

va, ve, vs are molar volumes of A, E, S; ns counts units per chain; Ns is chain volume divided by solvent-molecule volume. q is the fraction of units deprotected (acid), x the dry polymer's acid volume fraction, p the polymer volume fraction in solution, y the acid volume fraction of a fictitious solvent made of A and E. The A–S, E–S, A–E contact free energy densities are bas, bes, bae times both partners' volume fractions; ka, ke, kk equal vs/RT times bas, bes, bae, respectively.

The correct polymer–solvent interaction parameter is χ = x·ka + (1−x)·ke − x(1−x)·kk. The wrong version χw replaces kk by kk·va/vs, mixing reference volumes.
-/

open Real

namespace FloryHugginsMixingOfAPartially

/-- Inserting the acid volume fraction x = q·va/(q·va + (1−q)·ve) into x·ve/(x·ve + (1−x)·va) returns the deprotected fraction q. -/
theorem deprotected_fraction_recovered_from_acid_volume_fraction (q va ve : ℝ) (hq : 0 < q) (hva : 0 < va) (hve : 0 < ve)
    (hne : q * va / (q * va + (1 - q) * ve) * ve + (1 - q * va / (q * va + (1 - q) * ve)) * va ≠ 0)
    (hne1 : q * va + (1 - q) * ve ≠ 0) :
    q * va / (q * va + (1 - q) * ve) * ve / (q * va / (q * va + (1 - q) * ve) * ve + (1 - q * va / (q * va + (1 - q) * ve)) * va) = q := by
  grind

/-- The function 1/(Ns·p) + 1/(1−p), the entropic part of the curvature in p of the mixing free energy (per volume vs, in units of RT), has zero derivative with respect to p at p = 1/(1 + √Ns). -/
theorem entropic_curvature_stationary_point (Ns : ℝ) (hNs : 0 < Ns) (hne : 1 - 1 / (1 + √Ns) ≠ 0) :
    1 + deriv (fun p ↦ 1 / (Ns * p) + 1 / (1 - p)) (1 / (1 + √Ns)) = 1 := by
  have hder : HasDerivAt (fun p ↦ 1 / (Ns * p) + 1 / (1 - p)) _ (1 / (1 + √Ns)) :=
    ((hasDerivAt_const _ 1).fun_div ((hasDerivAt_id' _).const_mul Ns) (by positivity)).fun_add ((hasDerivAt_const _ 1).fun_div ((hasDerivAt_id' _).const_sub 1) (by positivity))
  rw [hder.deriv]
  grind

/-- At p = 1/(1 + √Ns), half of the entropic curvature 1/(Ns·p) + 1/(1−p) equals (1 + 1/√Ns)²/2, the critical value of the interaction parameter. -/
theorem half_entropic_curvature_at_stationary_point_eq_critical_chi (Ns : ℝ) (hNs : 0 < Ns) (hne : 1 - 1 / (1 + √Ns) ≠ 0) :
    (1 / (Ns * (1 / (1 + √Ns))) + 1 / (1 - 1 / (1 + √Ns))) / 2 = (1 + 1 / √Ns) ^ 2 / 2 := by
  grind

/-- When the polymer mixes with the fictitious solvent, the contact free energy density of the mixture, whose acid volume fraction is p·x + (1−p)·y, minus the unmixed contributions equals bae·(x−y)²·p(1−p). -/
theorem contact_free_energy_of_mixing_with_fictitious_solvent (x y p bae : ℝ) (hx : 0 < x) (hy : 0 < y) (hp : 0 < p) (hbae : 0 < bae) :
    bae * ((p * x + (1 - p) * y) * (1 - p * x - (1 - p) * y) - p * x * (1 - x) - (1 - p) * y * (1 - y)) = bae * (x - y) ^ 2 * p * (1 - p) := by
  ring

/-- For polymer and fictitious solvent of the same composition x = y = 1/2, with bas = bes = bae/4, the wrong mixing rule gives RT·χw = (vs − va)·bae/4. -/
theorem wrong_chi_residual_at_identical_compositions (bae va vs : ℝ) (hbae : 0 < bae) (hva : 0 < va) (hvs : 0 < vs) :
    1 / 2 * vs * bae / 4 + (1 - 1 / 2) * vs * bae / 4 - 1 / 2 * (1 - 1 / 2) * va * bae = (vs - va) * bae / 4 := by
  ring

/-- The contact free energy density of the solution, minus the A–E contribution the polymer carried before mixing, equals p(1−p)·[x·bas + (1−x)·bes − x(1−x)·bae]. -/
theorem copolymer_solvent_contact_free_energy_of_mixing (x p bas bes bae : ℝ) (hx : 0 < x) (hp : 0 < p) (hbas : 0 < bas) (hbes : 0 < bes)
    (hbae : 0 < bae) :
    bas * (x * p) * (1 - p) + bes * ((1 - x) * p) * (1 - p) + bae * (x * p) * ((1 - x) * p) - p * x * (1 - x) * bae = p * (1 - p) * (x * bas + (1 - x) * bes - x * (1 - x) * bae) := by
  ring

/-- The correct interaction parameter can be written as χ = χ* + kk·(x − x*)², with x* = (1 − (ka−ke)/kk)/2 and χ* = ke − (kk − (ka−ke))²/(4·kk). -/
theorem correct_chi_completed_square (x ka ke kk : ℝ) (hx : 0 < x) (hka : 0 < ka) (hke : 0 < ke) (hkk : 0 < kk) :
    x * ka + (1 - x) * ke - x * (1 - x) * kk = ke - (kk - (ka - ke)) ^ 2 / (4 * kk) + kk * (x - (1 - (ka - ke) / kk) / 2) ^ 2 := by
  field_simp
  ring

/-- With the fictitious solvent's values bas = (1−y)²·bae and bes = y²·bae, the effective contact coefficient x·bas + (1−x)·bes − x(1−x)·bae reduces to (x−y)²·bae. -/
theorem correct_mixing_rule_for_fictitious_solvent (x y bae : ℝ) (hx : 0 < x) (hy : 0 < y) (hbae : 0 < bae) :
    x * (1 - y) ^ 2 * bae + (1 - x) * y ^ 2 * bae - x * (1 - x) * bae = (x - y) ^ 2 * bae := by
  ring

/-- The difference between the wrong and the correct interaction parameter is χw − χ = x(1−x)·(1 − va/vs)·kk. -/
theorem wrong_chi_minus_correct_chi (x ka ke kk va vs : ℝ) (hx : 0 < x) (hka : 0 < ka) (hke : 0 < ke) (hkk : 0 < kk)
    (hva : 0 < va) (hvs : 0 < vs) :
    x * ka + (1 - x) * ke - x * (1 - x) * kk * va / vs - (x * ka + (1 - x) * ke - x * (1 - x) * kk) = x * (1 - x) * (1 - va / vs) * kk := by
  ring

/-- The vertex positions xw = (1 − (ka−ke)/(kk·va/vs))/2 and x* = (1 − (ka−ke)/kk)/2 of the parabolas χw and χ in x satisfy 1/2 − xw = (vs/va)·(1/2 − x*). -/
theorem wrong_vertex_offset_scaled_by_volume_ratio (ka ke kk va vs : ℝ) (hka : 0 < ka) (hke : 0 < ke) (hkk : 0 < kk) (hva : 0 < va)
    (hvs : 0 < vs) :
    1 / 2 - (1 - (ka - ke) / (kk * va / vs)) / 2 = vs / va * (1 / 2 - (1 - (ka - ke) / kk) / 2) := by
  field_simp
  ring

end FloryHugginsMixingOfAPartially
